import Mathlib

/-!
# Bogoliubov parametrisation for the electron gas with many flavours

An electron gas in a neutralising background, with at least as many flavours (spin times valley) as electrons, has the ground-state energy of spinless charged bosons. Assuming a weakly depleted condensate, the Hamiltonian is truncated at quadratic order and diagonalised by a Bogoliubov transformation with tanh 2θ_q = n v_q/ξ_q. Here n is the density, v_q the Coulomb interaction at momentum q, e_q the kinetic energy, and ξ_q = e_q + n v_q.

The variable z of the theorems is tanh θ_q; physically 0 < z < 1. The reduced momentum variable u = e_q/(2n v_q) satisfies ξ_q/(n v_q) = 1 + 2u and appears as the function u(z) = (1 − z)²/(4z); deriv denotes its derivative du/dz. The transformation gives ξ_q/(n v_q) = (1 + z²)/(2z) and the ground-state occupation sinh²θ_q = z²/(1 − z²) for q ≠ 0. These physical identifications are taken as given.
-/

open Real

namespace BogoliubovParametrisationForTheElectronGas

/-- For z > 0 and u = (1 − z)²/(4z), the two expressions for ξ_q/(n v_q) agree: 1 + 2u = (1 + z²)/(2z). -/
theorem one_add_two_u_eq_bogoliubov_ratio (z : ℝ) (hz : 0 < z) :
    1 + 2 * (1 - z) ^ 2 / (4 * z) = (1 + z ^ 2) / (2 * z) := by
  field_simp
  ring

/-- For u(z) = (1 − z)²/(4z), with z > 0, du/dz ≠ 0 and 1 − z² ≠ 0, the quantity −1/(4 du/dz) equals z²/(1 − z²), the expression for the occupation of a mode outside the condensate. -/
theorem neg_inv_four_deriv_u_eq_occupation (z : ℝ) (hz : 0 < z) (hne : 4 * deriv (fun z ↦ (1 - z) ^ 2 / (4 * z)) z ≠ 0)
    (hne1 : 1 - z ^ 2 ≠ 0) :
    (-1) / (4 * deriv (fun z ↦ (1 - z) ^ 2 / (4 * z)) z) = z ^ 2 / (1 - z ^ 2) := by
  have hder : HasDerivAt (fun z ↦ (1 - z) ^ 2 / (4 * z)) _ z :=
    (((hasDerivAt_id' _).const_sub 1).fun_pow 2).fun_div ((hasDerivAt_id' _).const_mul 4) (by positivity)
  rw [hder.deriv]
  grind

end BogoliubovParametrisationForTheElectronGas
